import Mathlib

/-!
# Residual minimisation (RMM-DIIS) of an orbital in a three-level system

RMM-DIIS refines a normalised orbital ψ by lowering its squared residual V = ‖(H−E)ψ‖², where E is its mean energy. Modelled as steepest descent in τ, it changes the weights pⱼ on eigenstates of energy eⱼ by d ln(pⱼ/pₖ)/dτ = (eₖ−E)² − (eⱼ−E)².

In theorems with Es and Vs, the eigenvalues are a1, a2, a3, the unnormalised amplitudes are x1, x2, x3 with sum of squares nrm, and Es, Vs denote E, V. In theorems with us and vs, the eigenvalues are instead −a1, 0, a3, with us = p₁/p₂, vs = p₃/p₂, and Euv denotes E.

A model Hamiltonian has rows (0,0,ws), (0,0,ws), (ws,ws,ds), with coupling ws and diagonal energy ds; Dels = √(ds²+8ws²) separates its outer eigenvalues. The amplitudes and a1, a2, a3, us, vs, ws, ds are taken positive.
-/

open Real

namespace ResidualMinimisationRmmDiisOfAn

/-- The squared residual of a three-level orbital equals the weighted sum of the squared distances of the other two levels from a2, minus (Es − a2)². -/
theorem squared_residual_about_second_level (x1 x2 x3 a1 a2 a3 nrm Es Vs : ℝ) (hx1 : 0 < x1) (hx2 : 0 < x2) (hx3 : 0 < x3)
    (ha1 : 0 < a1) (ha2 : 0 < a2) (ha3 : 0 < a3) (enrm : nrm = x1 ^ 2 + x2 ^ 2 + x3 ^ 2)
    (eEs : Es = (a1 * x1 ^ 2 + a2 * x2 ^ 2 + a3 * x3 ^ 2) / nrm)
    (eVs : Vs = (a1 ^ 2 * x1 ^ 2 + a2 ^ 2 * x2 ^ 2 + a3 ^ 2 * x3 ^ 2) / nrm - Es ^ 2) :
    Vs = (x1 ^ 2 * (a1 - a2) ^ 2 + x3 ^ 2 * (a3 - a2) ^ 2) / nrm - (Es - a2) ^ 2 := by
  subst eVs eEs enrm
  field_simp
  ring

/-- For levels −a1, 0, a3, the derivative of the mean energy with respect to us = p₁/p₂ at fixed vs is −(a1 + (a1 + a3)·vs)/(1 + us + vs)². -/
theorem energy_deriv_wrt_lower_weight_ratio (a1 a3 us vs : ℝ) (ha1 : 0 < a1) (ha3 : 0 < a3) (hus : 0 < us) (hvs : 0 < vs) :
    deriv (fun us ↦ ((-a1) * us + a3 * vs) / (1 + us + vs)) us = (-(a1 + (a1 + a3) * vs)) / (1 + us + vs) ^ 2 := by
  have hder : HasDerivAt (fun us ↦ ((-a1) * us + a3 * vs) / (1 + us + vs)) _ us :=
    (((hasDerivAt_id' _).const_mul (-a1)).add_const (a3 * vs)).fun_div (((hasDerivAt_id' _).const_add 1).add_const vs) (by positivity)
  rw [hder.deriv]
  ring

/-- For levels −a1, 0, a3, the derivative of the mean energy with respect to vs = p₃/p₂ at fixed us is (a3 + (a1 + a3)·us)/(1 + us + vs)². -/
theorem energy_deriv_wrt_upper_weight_ratio (a1 a3 us vs : ℝ) (ha1 : 0 < a1) (ha3 : 0 < a3) (hus : 0 < us) (hvs : 0 < vs) :
    deriv (fun vs ↦ ((-a1) * us + a3 * vs) / (1 + us + vs)) vs = (a3 + (a1 + a3) * us) / (1 + us + vs) ^ 2 := by
  have hder : HasDerivAt (fun vs ↦ ((-a1) * us + a3 * vs) / (1 + us + vs)) _ vs :=
    (((hasDerivAt_id' _).const_mul a3).const_add ((-a1) * us)).fun_div ((hasDerivAt_id' _).const_add (1 + us)) (by positivity)
  rw [hder.deriv]
  ring

/-- The squared distance of the mean energy from the lower level −a1 minus that from the middle level 0, which is the expression for −d ln(p₁/p₂)/dτ, factorises as (−a1)(−a1 − 2·Euv). -/
theorem lower_ratio_decay_rate_factorises (a1 a3 us vs Euv : ℝ) (ha1 : 0 < a1) (ha3 : 0 < a3) (hus : 0 < us) (hvs : 0 < vs)
    (eEuv : Euv = ((-a1) * us + a3 * vs) / (1 + us + vs)) :
    ((-a1) - Euv) ^ 2 - Euv ^ 2 = (-a1) * ((-a1) - 2 * Euv) := by
  subst eEuv
  ring

/-- The squared distance of the mean energy from the upper level a3 minus that from the middle level 0, which is the expression for −d ln(p₃/p₂)/dτ, factorises as a3(a3 − 2·Euv). -/
theorem upper_ratio_decay_rate_factorises (a1 a3 us vs Euv : ℝ) (ha1 : 0 < a1) (ha3 : 0 < a3) (hus : 0 < us) (hvs : 0 < vs)
    (eEuv : Euv = ((-a1) * us + a3 * vs) / (1 + us + vs)) :
    (a3 - Euv) ^ 2 - Euv ^ 2 = a3 * (a3 - 2 * Euv) := by
  subst eEuv
  ring

/-- The highest eigenvalue of the model Hamiltonian, (ds + Dels)/2, has derivative 4·ws/Dels with respect to the coupling ws at fixed ds. -/
theorem top_eigenvalue_deriv_wrt_coupling (ds ws Dels : ℝ) (hds : 0 < ds) (hws : 0 < ws) (eDels : Dels = √(ds ^ 2 + 8 * ws ^ 2)) :
    deriv (fun ws ↦ (ds + √(ds ^ 2 + 8 * ws ^ 2)) / 2) ws = 4 * ws / Dels := by
  subst eDels
  have hder : HasDerivAt (fun ws ↦ (ds + √(ds ^ 2 + 8 * ws ^ 2)) / 2) _ ws :=
    ((((((hasDerivAt_id' _).fun_pow 2).const_mul 8).const_add (ds ^ 2)).sqrt (by positivity)).const_add ds).div_const 2
  rw [hder.deriv]
  ring

/-- The squared residual of a three-level orbital minus the product (Es − a1)(a2 − Es) equals the weight x3²/nrm of the third level times (a3 − a1)(a3 − a2). -/
theorem squared_residual_minus_gap_product_eq_third_level_term (x1 x2 x3 a1 a2 a3 nrm Es Vs : ℝ) (hx1 : 0 < x1) (hx2 : 0 < x2) (hx3 : 0 < x3)
    (ha1 : 0 < a1) (ha2 : 0 < a2) (ha3 : 0 < a3) (enrm : nrm = x1 ^ 2 + x2 ^ 2 + x3 ^ 2)
    (eEs : Es = (a1 * x1 ^ 2 + a2 * x2 ^ 2 + a3 * x3 ^ 2) / nrm)
    (eVs : Vs = (a1 ^ 2 * x1 ^ 2 + a2 ^ 2 * x2 ^ 2 + a3 ^ 2 * x3 ^ 2) / nrm - Es ^ 2) :
    Vs - (Es - a1) * (a2 - Es) = x3 ^ 2 * (a3 - a1) * (a3 - a2) / nrm := by
  subst eVs eEs enrm
  field_simp
  ring

end ResidualMinimisationRmmDiisOfAn
